import Mathlib

/-!
# Monomer–dimer pairing of a catalytic impurity and the order in catalyst

A mobile impurity in a semiconductor crystal catalyses the conversion of a point defect. Free monomers and dimers of the impurity stay in pairing equilibrium at fixed temperature. K is the dimer concentration divided by the square of the monomer concentration, and is constant. C is the total impurity concentration, with each dimer counted twice, and ss = √(1 + 8KC). The monomer is the active species, with a rate proportional to its concentration; pf is the local order in catalyst, the derivative of ln(rate) with respect to ln C at fixed defect concentration.

In the statistical description, a volume V exchanges dilute, independent particles with a reservoir. Here z = exp(μ/(kB T)), with μ the chemical potential of the impurity, kB the Boltzmann constant and T the temperature; q1 and q2 are the partition functions per volume of one monomer and one dimer.
-/

open Real

namespace MonomerDimerPairingOfACatalytic

/-- The derivative of the monomer concentration (√(1 + 8KC) − 1)/(4K) with respect to the total impurity concentration C is 1/ss. -/
theorem deriv_monomer_concentration_wrt_total (K C ss : ℝ) (hK : 0 < K) (hC : 0 < C) (ess : ss = √(1 + 8 * K * C)) :
    deriv (fun C ↦ (√(1 + 8 * K * C) - 1) / (4 * K)) C = 1 / ss := by
  subst ess
  have hder : HasDerivAt (fun C ↦ (√(1 + 8 * K * C) - 1) / (4 * K)) _ C :=
    (((((hasDerivAt_id' _).const_mul (8 * K)).const_add 1).sqrt (by positivity)).sub_const 1).div_const (4 * K)
  rw [hder.deriv]
  field_simp
  ring

/-- If the local order for an active monomer is pf = (1 + 1/ss)/2, then the product KC equals pf(1 − pf)/(2(2pf − 1)²). -/
theorem pairing_constant_mul_total_from_monomer_order (K C ss pf : ℝ) (hK : 0 < K) (hC : 0 < C) (hne : 2 * (2 * pf - 1) ^ 2 ≠ 0)
    (ess : ss = √(1 + 8 * K * C)) (epf : pf = (1 + 1 / ss) / 2) :
    pf * (1 - pf) / (2 * (2 * pf - 1) ^ 2) = K * C := by
  subst epf ess
  grind

/-- For the logarithm of the grand partition function V(q1 z + q2 z²), z times its derivative with respect to z is V(q1 z + 2 q2 z²), the mean number of monomers plus twice the mean number of dimers. -/
theorem mean_impurity_count_from_log_partition_function (z q1 q2 V : ℝ) (hz : 0 < z) (hq1 : 0 < q1) (hq2 : 0 < q2) (hV : 0 < V) :
    z * deriv (fun z ↦ V * (q1 * z + q2 * z ^ 2)) z = V * (q1 * z + 2 * q2 * z ^ 2) := by
  have hder : HasDerivAt (fun z ↦ V * (q1 * z + q2 * z ^ 2)) _ z :=
    (((hasDerivAt_id' _).const_mul q1).fun_add (((hasDerivAt_id' _).fun_pow 2).const_mul q2)).const_mul V
  rw [hder.deriv]
  ring

end MonomerDimerPairingOfACatalytic
